import Mathlib

/-!
# Crossover from {311} defects to Frank loops: two derivatives in the logarithmic size

A long {311} defect is assumed to cost a constant energy e₃ per interstitial. A Frank loop of n interstitials costs e_F + A·L/√n per interstitial, where L = ½ ln(n/n₀), A and n₀ are positive constants, and e_F contains the stacking-fault energy and the work of the applied stress. Put Δ = e₃ − e_F. Since n = n₀·exp(2L), the loop's energy per interstitial exceeds e₃ by A·L·exp(−L)/√n₀ − Δ. The crossover is the size with L = L_c > 1 at which both energies agree, so Δ = A·L_c·exp(−L_c)/√n₀.

In the theorems, Ls is the logarithmic size L (its crossover value L_c when Δ is meant), As is the energy coefficient A, n0s is the size scale n₀, and log is the natural logarithm.
-/

open Real

namespace CrossoverFromDefectsToFrankLoops

/-- For L > 0, the size-dependent factor L·exp(−L) in the loop's energy per interstitial has the derivative (1 − L)·exp(−L) with respect to L. -/
theorem deriv_loop_energy_size_factor (Ls : ℝ) (hLs : 0 < Ls) :
    deriv (fun Ls ↦ Ls * exp (-Ls)) Ls = (1 - Ls) * exp (-Ls) := by
  have hder : HasDerivAt (fun Ls ↦ Ls * exp (-Ls)) _ Ls :=
    (hasDerivAt_id' _).fun_mul (hasDerivAt_id' _).fun_neg.exp
  rw [hder.deriv]
  ring

/-- For positive L, A and n₀, the logarithm of A·L·exp(−L)/√n₀, the expression that equals Δ at the crossover, has the derivative 1/L − 1 with respect to L. -/
theorem deriv_log_crossover_energy_difference (Ls n0s As : ℝ) (hLs : 0 < Ls) (hn0s : 0 < n0s) (hAs : 0 < As) :
    deriv (fun Ls ↦ log (As * Ls * exp (-Ls) / √n0s)) Ls = 1 / Ls - 1 := by
  have hder : HasDerivAt (fun Ls ↦ log (As * Ls * exp (-Ls) / √n0s)) _ Ls :=
    ((((hasDerivAt_id' _).const_mul As).fun_mul (hasDerivAt_id' _).fun_neg.exp).div_const (√n0s)).log (by positivity)
  rw [hder.deriv]
  field_simp
  ring

end CrossoverFromDefectsToFrankLoops
